import Mathlib

/-!
# Photon counting with a pulsed emitter: steady-state excitation and mean delay in a finite window

A two-level emitter, such as a model quantum dot, is driven by instantaneous periodic pulses and decays exponentially with constant lifetime tau. Each photon's delay from the latest pulse is recorded in a window of length W, equal to the pulse period, with instantaneous detector response and no background. The ratio W/tau is x.

A pulse excites a ground-state emitter with probability q and leaves an excited one unchanged. An excitation survives one period with probability exp(−x). P is the steady-state probability of being excited just after a pulse, so P·(1 − exp(−x)) is the mean number of decays per period.

The exponential delay density, normalised on the window, has mean m = tau·[1 − x/(exp(x) − 1)] and variance tau²·gW, where gW = 1 − x²·exp(x)/(exp(x) − 1)². These expressions for the mean and variance are taken as given.
-/

open Real

namespace PhotonCountingWithAPulsedEmitter

/-- The excitation probability P = q/(1 − (1 − q)·exp(−x)) satisfies the pulse-to-pulse steady-state balance P = q + (1 − q)·P·exp(−x). -/
theorem excited_probability_satisfies_steady_state_balance (x q P : ℝ) (hx : 0 < x) (hq : 0 < q) (hne : 1 - (1 - q) * exp (-x) ≠ 0)
    (eP : P = q / (1 - (1 - q) * exp (-x))) :
    P = q + (1 - q) * P * exp (-x) := by
  subst eP
  field_simp
  ring

/-- With the steady-state excitation probability P = q/(1 − (1 − q)·exp(−x)), the mean number of decays per period, P·(1 − exp(−x)), equals q/(1 + q/(exp(x) − 1)). -/
theorem steady_state_decays_per_period (x q P : ℝ) (hx : 0 < x) (hq : 0 < q) (hne : 1 - (1 - q) * exp (-x) ≠ 0)
    (hne1 : 1 + q / (exp x - 1) ≠ 0) (hne2 : exp x - 1 ≠ 0)
    (eP : P = q / (1 - (1 - q) * exp (-x))) :
    P * (1 - exp (-x)) = q / (1 + q / (exp x - 1)) := by
  subst eP
  simp only [Real.exp_add, Real.exp_sub, Real.exp_neg]
  field_simp
  ring

/-- At fixed window length W, the derivative of the mean delay tau·[1 − (W/tau)/(exp(W/tau) − 1)] with respect to the lifetime tau equals gW, the delay variance in units of tau². -/
theorem mean_delay_lifetime_derivative_eq_scaled_variance (tau W gW : ℝ) (htau : 0 < tau) (hW : 0 < W) (hne : (exp (W / tau) - 1) ^ 2 ≠ 0)
    (hne1 : exp (W / tau) - 1 ≠ 0)
    (egW : gW = 1 - (W / tau) ^ 2 * exp (W / tau) / (exp (W / tau) - 1) ^ 2) :
    deriv (fun tau ↦ tau * (1 - W / tau / (exp (W / tau) - 1))) tau = gW := by
  subst egW
  have hder : HasDerivAt (fun tau ↦ tau * (1 - W / tau / (exp (W / tau) - 1))) _ tau :=
    (hasDerivAt_id' _).fun_mul ((((hasDerivAt_const _ W).fun_div (hasDerivAt_id' _) (by positivity)).fun_div (((hasDerivAt_const _ W).fun_div (hasDerivAt_id' _) (by positivity)).exp.sub_const 1) hne1).const_sub 1)
  rw [hder.deriv]
  field_simp
  ring

end PhotonCountingWithAPulsedEmitter
